import Mathlib

/-!
# Algebraic steps for a heat-conducting shock in an electron gas

Electrons (effective mass m, density n, velocity u, temperature T) form an inviscid, nondegenerate ideal gas with γ = 5/3. They flow steadily along x through a shock from uniform state 1 to uniform state 2. The fluxes of particles (J = nu), momentum and energy are constant; the heat flux is Q = −κ·dT/dx.

Here v = u/u₁ = n₁/n is the reduced velocity, θ = k_BT/(mu₁²) the reduced temperature, t its upstream value, and Ms the upstream adiabatic Mach number, so t = 3/(5Ms²). Momentum conservation gives θ = v(1+t−v), maximal at v* = (1+t)/2. Energy conservation gives ℓ·dθ/dx = (v²−1)/2 + (5/2)(θ−t), with ℓ = κ/(Jk_B). State 2 has v₂ = (1+5t)/4.

Across an isothermal jump, v goes from r·y to y, two values with sum 1+t and product θ; r is the density behind the jump divided by that ahead.
-/

open Real

namespace AlgebraicStepsForAHeatConducting

/-- With θ = v(1+t−v), the rise of the reduced temperature above its upstream value factors as θ − t = (1−v)(v−t). -/
theorem temperature_rise_factorization (v t : ℝ) (hv : 0 < v) (ht : 0 < t) :
    v * (1 + t - v) - t = (1 - v) * (v - t) := by
  ring

/-- With θ = v(1+t−v), the energy-law expression for ℓ·dθ/dx factors as 2(1−v)(v−v₂), where v₂ = (1+5t)/4. -/
theorem energy_law_factorization (v t : ℝ) (hv : 0 < v) (ht : 0 < t) :
    (v ^ 2 - 1) / 2 + 5 / 2 * (v * (1 + t - v) - t) = 2 * (1 - v) * (v - (1 + 5 * t) / 4) := by
  ring

/-- The reduced temperature at v = v₂ differs from the upstream value by θ₂ − t = (1−v₂)(1+t)/4. -/
theorem temperature_rise_between_end_states (t : ℝ) (ht : 0 < t) :
    (1 + 5 * t) / 4 * (1 + t - (1 + 5 * t) / 4) - t = (1 - (1 + 5 * t) / 4) * (1 + t) / 4 := by
  ring

/-- Away from v = v*, dividing 2(1−v)(v−v₂), the expression for ℓ·dθ/dx, by dθ/dv gives −(1−v)(v−v₂)/(v−v*), the expression for ℓ·dv/dx. -/
theorem velocity_gradient_expression (v t : ℝ) (hv : 0 < v) (ht : 0 < t) (hne : deriv (fun v ↦ v * (1 + t - v)) v ≠ 0)
    (hne1 : v - (1 + t) / 2 ≠ 0) :
    2 * (1 - v) * (v - (1 + 5 * t) / 4) / deriv (fun v ↦ v * (1 + t - v)) v = (-(1 - v)) * (v - (1 + 5 * t) / 4) / (v - (1 + t) / 2) := by
  have hder : HasDerivAt (fun v ↦ v * (1 + t - v)) _ v :=
    (hasDerivAt_id' _).fun_mul ((hasDerivAt_id' _).const_sub (1 + t))
  rw [hder.deriv]
  grind

/-- The downstream reduced velocity differs from the one at which θ(v) is maximal by v₂ − v* = (3t−1)/4. -/
theorem downstream_velocity_offset_from_temperature_maximum (t : ℝ) (ht : 0 < t) :
    (1 + 5 * t) / 4 - (1 + t) / 2 = (3 * t - 1) / 4 := by
  ring

/-- In terms of the upstream Mach number, v₂ − v* = (9/(5Ms²) − 1)/4. -/
theorem downstream_velocity_offset_in_terms_of_mach_number (Ms : ℝ) (hMs : 0 < Ms) :
    (1 + 5 * (3 / (5 * Ms ^ 2))) / 4 - (1 + 3 / (5 * Ms ^ 2)) / 2 = (9 / (5 * Ms ^ 2) - 1) / 4 := by
  ring

/-- For an isothermal jump from v₋ = r·y to v₊ = y, the term (v₋²−v₊²)/(2v₋v₊) equals (r − 1/r)/2. This term is the change of Q/T, the conductive part of the entropy flux, in units of Jk_B. -/
theorem heat_flux_term_of_entropy_jump (r y : ℝ) (hr : 0 < r) (hy : 0 < y) :
    ((r * y) ^ 2 - y ^ 2) / (2 * (r * y) * y) = (r - 1 / r) / 2 := by
  field_simp

/-- The reduced velocity 1 + t − v₂ just ahead of an isothermal jump that ends in state 2 equals (3−t)/4. -/
theorem velocity_ahead_of_jump (t : ℝ) (ht : 0 < t) :
    1 + t - (1 + 5 * t) / 4 = (3 - t) / 4 := by
  ring

/-- With t = 3/(5Ms²), the density ratio (3−t)/(1+5t) of an isothermal jump that ends in state 2 equals 3(5Ms²−1)/(5(Ms²+3)). -/
theorem jump_density_ratio_in_terms_of_mach_number (Ms : ℝ) (hMs : 0 < Ms) :
    (3 - 3 / (5 * Ms ^ 2)) / (1 + 5 * (3 / (5 * Ms ^ 2))) = 3 * (5 * Ms ^ 2 - 1) / (5 * (Ms ^ 2 + 3)) := by
  field_simp

end AlgebraicStepsForAHeatConducting
